import Mathlib

/-!
# One-photon pair creation in a magnetic field: three algebraic steps

A photon creates an electron and a positron of mass m in a uniform static magnetic field B along z, with the photon coupling kept to first order (ħ = c = 1, Heaviside–Lorentz units). With e > 0 the elementary charge, e2 is e² and eB is the product e·B. Landau level n has energy √(m² + 2n·eB + p²) at longitudinal momentum p, and eB/2π states per transverse area for each p and spin state. For the electron's level n and the positron's level n′, lam = √(2n·eB), lamp = √(2n′·eB), and the effective masses are Ma = √(m² + lam²), Mb = √(m² + lamp²). In the frame where the photon travels perpendicular to the field, w is its frequency and psq is the p² of either particle fixed by energy conservation. Lx, Ly, Lz are the sides of the normalisation box.
-/

open Real

namespace OnePhotonPairCreationInA

/-- The golden-rule factor 2π·e²/(2w·Lx·Ly·Lz), times the Landau degeneracy eB·Lx·Ly/2π and the longitudinal density of states Lz/2π, equals (e²/4π)·eB/w. The sides of the box cancel. -/
theorem golden_rule_prefactor_independent_of_box (eB w e2 Lx Ly Lz : ℝ) (heB : 0 < eB) (hw : 0 < w) (he2 : 0 < e2) (hLx : 0 < Lx)
    (hLy : 0 < Ly) (hLz : 0 < Lz) :
    2 * π * e2 / (2 * w * Lx * Ly * Lz) * eB * Lx * Ly / (2 * π) * Lz / (2 * π) = e2 / (4 * π) * eB / w := by
  field_simp
  ring

/-- For the electron energy E = (w² + Ma² − Mb²)/2w, the squared longitudinal momentum E² − Ma² equals [w² − (Ma + Mb)²]·[w² − (Ma − Mb)²]/4w². -/
theorem longitudinal_momentum_squared_factorises (w Ma Mb psq : ℝ) (hw : 0 < w) (hMa : 0 < Ma) (hMb : 0 < Mb)
    (epsq : psq = (w ^ 2 - (Ma + Mb) ^ 2) * (w ^ 2 - (Ma - Mb) ^ 2) / (4 * w ^ 2)) :
    ((w ^ 2 + Ma ^ 2 - Mb ^ 2) / (2 * w)) ^ 2 - Ma ^ 2 = psq := by
  subst epsq
  field_simp
  ring

/-- For positive m, lam and lamp, the product (m² + lam²)(m² + lamp²) of the two squared effective masses, minus (m² + lam·lamp)², equals m²(lam − lamp)². -/
theorem lagrange_identity_for_effective_masses (m lam lamp : ℝ) (hm : 0 < m) (hlam : 0 < lam) (hlamp : 0 < lamp) :
    (m ^ 2 + lam ^ 2) * (m ^ 2 + lamp ^ 2) - (m ^ 2 + lam * lamp) ^ 2 = m ^ 2 * (lam - lamp) ^ 2 := by
  ring

end OnePhotonPairCreationInA
